import Mathlib

/-!
# Surface energy and the condensation threshold of ammonium fluoride

Solid NH₄F forms from a large reservoir of the ideal gases NH₃ and HF, and its surface costs energy.

An even salt lining in a long round hole of radius b and length L leaves an open radius a. Without the ends, its free area is 2πaL and its volume π(b² − a²)L.

For the threshold temperature T of growth, h1 is the sublimation enthalpy ΔH per mole and d1 = ΔS − R ln Q, where ΔS is the sublimation entropy per mole and Q = p(NH₃)·p(HF)/p₀² with the standard pressure p₀. ΔH and ΔS are constant. k1 is the free area gained per mole of salt added. The surface energy per area is g1 + g2·(T − h1/d1), so g1 is its value at the flat-film threshold h1/d1 and g2 its slope in temperature. The threshold condition is h1 − T·d1 = k1·(g1 + g2·(T − h1/d1)).
-/

open Real

namespace SurfaceEnergyAndTheCondensationThreshold

/-- For an even lining in a long round hole, the derivative of the free area with respect to the open radius a, divided by that of the salt volume, is −1/a. -/
theorem lining_area_gained_per_volume (a b L : ℝ) (ha : 0 < a) (hb : 0 < b) (hL : 0 < L)
    (hne : deriv (fun a ↦ π * (b ^ 2 - a ^ 2) * L) a ≠ 0) :
    deriv (fun a ↦ 2 * π * a * L) a / deriv (fun a ↦ π * (b ^ 2 - a ^ 2) * L) a = (-1) / a := by
  have hder1 : HasDerivAt (fun a ↦ 2 * π * a * L) _ a :=
    ((hasDerivAt_id' _).const_mul (2 * π)).mul_const L
  have hder2 : HasDerivAt (fun a ↦ π * (b ^ 2 - a ^ 2) * L) _ a :=
    ((((hasDerivAt_id' _).fun_pow 2).const_sub (b ^ 2)).const_mul π).mul_const L
  rw [hder1.deriv, hder2.deriv]
  field_simp
  ring

/-- For a surface energy that rises linearly with temperature, the derivative of the threshold temperature with respect to k1 at k1 = 0 is −g1/d1. The slope g2 does not appear in it. -/
theorem deriv_threshold_temperature_at_zero_area_gain (g1 g2 h1 d1 : ℝ) (hg1 : 0 < g1) (hg2 : 0 < g2) (hh1 : 0 < h1) (hd1 : 0 < d1)
    (hne : d1 + 0 * g2 ≠ 0) :
    deriv (fun k1 ↦ (h1 - k1 * g1 + k1 * g2 * h1 / d1) / (d1 + k1 * g2)) 0 = (-g1) / d1 := by
  have hder : HasDerivAt (fun k1 ↦ (h1 - k1 * g1 + k1 * g2 * h1 / d1) / (d1 + k1 * g2)) _ 0 :=
    ((((hasDerivAt_id' _).mul_const g1).const_sub h1).fun_add ((((hasDerivAt_id' _).mul_const g2).mul_const h1).div_const d1)).fun_div (((hasDerivAt_id' _).mul_const g2).const_add d1) (by positivity)
  rw [hder.deriv]
  field_simp
  ring

end SurfaceEnergyAndTheCondensationThreshold
